import Mathlib

/-!
# Timing and regeneration of a bipolar latch

A bipolar latch tracks its data along a voltage ramp until the clock edge. Then a cross-coupled transistor pair regenerates the differential node voltage, which is taken to grow exponentially up to a detection level. In the delay theorems, u is the time from the zero crossing of the node voltage to the clock edge, a is the time constant of the exponential growth, and b is the time the ramp needs from zero to the detection level. The regeneration time is then a·log(b/u).

In the theorem on the voltage equation, the collector currents are exponential in the base-emitter voltage and base currents are zero. There i0 is the tail current of the pair, p the thermal voltage k_B·T/q, r0 the load resistance and c0 the capacitance of each node, and y the differential node voltage divided by 2p.
-/

open Real

namespace TimingAndRegenerationOfABipolar

/-- The data-to-output delay without its constant parts, u + a·log(b/u), has zero derivative with respect to u at u = a. -/
theorem data_to_output_delay_stationary_at_growth_time (a b : ℝ) (ha : 0 < a) (hb : 0 < b) :
    deriv (fun u ↦ u + a * log (b / u)) a = 0 := by
  have hder : HasDerivAt (fun u ↦ u + a * log (b / u)) _ a :=
    (hasDerivAt_id' _).fun_add ((((hasDerivAt_const _ b).fun_div (hasDerivAt_id' _) (by positivity)).log (by positivity)).const_mul a)
  rw [hder.deriv]
  field_simp
  ring

/-- The derivative of the regeneration time a·log(b/u) with respect to u is −1 at u = a. -/
theorem regeneration_time_slope_at_growth_time (a b : ℝ) (ha : 0 < a) (hb : 0 < b) :
    deriv (fun u ↦ a * log (b / u)) a = -1 := by
  have hder : HasDerivAt (fun u ↦ a * log (b / u)) _ a :=
    (((hasDerivAt_const _ b).fun_div (hasDerivAt_id' _) (by positivity)).log (by positivity)).const_mul a
  rw [hder.deriv]
  field_simp
  ring

/-- The rate of change of the scaled voltage y, given by the transistor and resistor currents that charge the nodes, equals (g·tanh y − y)/(r0·c0) with g = i0·r0/(2p). -/
theorem scaled_voltage_rate_eq_gain_form (i0 p r0 c0 y : ℝ) (hi0 : 0 < i0) (hp : 0 < p) (hr0 : 0 < r0) (hc0 : 0 < c0) (hy : 0 < y) :
    (i0 * tanh y - 2 * p * y / r0) / (2 * p * c0) = (i0 * r0 / (2 * p) * tanh y - y) / (r0 * c0) := by
  field_simp

end TimingAndRegenerationOfABipolar
